import Mathlib

/-!
# Second-order correlation and the optimised effective potential in two-electron models

Two electrons occupy Kohn–Sham orbital 1. E_c is their second-order correlation energy, and (ij|kl) are Coulomb integrals (atomic units).

The first theorem assumes two unoccupied orbitals and factorised integrals (21|21)=m2², (21|31)=m2·m3, (31|31)=m3². The gaps are d2=ε₂−ε₁ and d3=ε₃−ε₁; t22 and t23 are double-excitation amplitudes.

The others model an ion like Li⁺ with nuclear charge Z=z+5/16, orthonormal basis u₁∝exp(−zr), u₂=(3−2zr)u₁/√3, and Kohn–Sham potential −Z/r+b·g, where g is the Coulomb potential of u₁². Matrix elements, such as g₁₂, are taken as given. At b=1 the orbitals are u₁ and u₂, their gap is Dz, and the amplitude is tz=(12|12)/(2Dz)=z/(16Dz). For a correlation potential c·g, the optimised effective potential equation projected on g reads χ_gg·c=Λ_g. Here χ_gg is the projected density response, and Λ_g=dE_c/db is an orbital term plus an eigenvalue term.
-/

open Real

namespace SecondOrderCorrelationAndTheOptimised

/-- For two unoccupied orbitals with factorised Coulomb integrals, the derivative of E_c with respect to the gap d2, at fixed d3, m2 and m3, is 2(t22² + t23²). -/
theorem correlation_energy_gap_derivative_for_factorised_integrals (m2 m3 d2 d3 t22 t23 : ℝ) (hm2 : 0 < m2) (hm3 : 0 < m3) (hd2 : 0 < d2) (hd3 : 0 < d3)
    (et22 : t22 = m2 ^ 2 / (2 * d2)) (et23 : t23 = m2 * m3 / (d2 + d3)) :
    deriv (fun d2 ↦ -(m2 ^ 4 / (2 * d2) + 2 * m2 ^ 2 * m3 ^ 2 / (d2 + d3) + m3 ^ 4 / (2 * d3))) d2 = 2 * (t22 ^ 2 + t23 ^ 2) := by
  subst et23 et22
  have hder : HasDerivAt (fun d2 ↦ -(m2 ^ 4 / (2 * d2) + 2 * m2 ^ 2 * m3 ^ 2 / (d2 + d3) + m3 ^ 4 / (2 * d3))) _ d2 :=
    ((((hasDerivAt_const _ (m2 ^ 4)).fun_div ((hasDerivAt_id' _).const_mul 2) (by positivity)).fun_add ((hasDerivAt_const _ (2 * m2 ^ 2 * m3 ^ 2)).fun_div ((hasDerivAt_id' _).add_const d3) (by positivity))).add_const (m3 ^ 4 / (2 * d3))).fun_neg
  rw [hder.deriv]
  field_simp
  ring

/-- The kinetic, nuclear and b·g contributions to the Kohn–Sham matrix element between u₁ and u₂ add up to 5z(b − 1)/(16√3). -/
theorem off_diagonal_hamiltonian_element (z b : ℝ) (hz : 0 < z) (hb : 0 < b) :
    z ^ 2 / √3 - (z + 5 / 16) * z / √3 + b * 5 * z / (16 * √3) = 5 * z * (b - 1) / (16 * √3) := by
  ring

/-- The gap at b = 1, Dz = 2z²/3 − z/8, equals z(2Z − 1)/3 with Z = z + 5/16. -/
theorem gap_in_terms_of_nuclear_charge (z Dz : ℝ) (hz : 0 < z) (eDz : Dz = 2 * z ^ 2 / 3 - z / 8) :
    Dz = z * (2 * (z + 5 / 16) - 1) / 3 := by
  subst eDz
  ring

/-- At b = 1, with g₁₂ = 5z/(16√3), the projected response χ_gg = −4g₁₂²/Dz equals −25z·tz/12. -/
theorem projected_density_response (z Dz tz : ℝ) (hz : 0 < z) (hne : 16 * Dz ≠ 0) (hne1 : Dz ≠ 0)
    (eDz : Dz = 2 * z ^ 2 / 3 - z / 8) (etz : tz = z / (16 * Dz)) :
    (-4) * (5 * z / (16 * √3)) ^ 2 / Dz = (-25) * z * tz / 12 := by
  subst etz eDz
  field_simp
  rw [Real.sq_sqrt (by positivity)]
  ring

/-- At b = 1, with (22|12) = z/(4√3) and (11|12) = g₁₂ = 5z/(16√3), the orbital term (4tz·g₁₂/Dz)·[(22|12) − (11|12)] of Λ_g equals −5z·tz²/12. -/
theorem orbital_term_of_correlation_energy_slope (z Dz tz : ℝ) (hz : 0 < z) (hne : 16 * Dz ≠ 0) (hne1 : Dz ≠ 0)
    (eDz : Dz = 2 * z ^ 2 / 3 - z / 8) (etz : tz = z / (16 * Dz)) :
    4 * tz / Dz * (5 * z / (16 * √3)) * (z / (4 * √3) - 5 * z / (16 * √3)) = (-5) * z * tz ^ 2 / 12 := by
  subst etz eDz
  field_simp
  rw [Real.sq_sqrt (by positivity)]
  ring

/-- At b = 1, with g₂₂ = z/2 and g₁₁ = 5z/8, the eigenvalue term 2tz²(g₂₂ − g₁₁) of Λ_g equals −z·tz²/4. -/
theorem eigenvalue_term_of_correlation_energy_slope (z Dz tz : ℝ) (hz : 0 < z) (hne : 16 * Dz ≠ 0) (eDz : Dz = 2 * z ^ 2 / 3 - z / 8)
    (etz : tz = z / (16 * Dz)) :
    2 * tz ^ 2 * (z / 2 - 5 * z / 8) = (-z) * tz ^ 2 / 4 := by
  subst etz eDz
  ring

end SecondOrderCorrelationAndTheOptimised
